import Mathlib

/-!
# Mean area and mean volume of two dissolving anode balls

An anode basket holds two metal balls. Each stays a sphere, and all surfaces recede at the same constant speed v. A fresh ball of radius R is added every half lifetime R/(2v), as the smaller ball vanishes. Just after a feeding the radii are R and R/2. With t the time since that feeding, x = vt/R is the scaled time, and during the cycle 0 ≤ x < 1/2 the radii are R(1 − x) and R(1/2 − x).

The symbol af is the mean surface area of the two balls divided by the fresh area 4πR², and wf is their mean volume divided by the fresh volume 4πR³/3. Each is given by hypothesis as a polynomial in x. The theorems, stated for x > 0, check these polynomials against the means of the squared and cubed scaled radii.
-/

open Real

namespace MeanAreaAndMeanVolumeOf

/-- The mean of the squares of the scaled radii 1 − x and 1/2 − x, which during the cycle is the mean ball area relative to a fresh ball, equals x² − 3x/2 + 5/8. -/
theorem two_ball_mean_area_eq_quadratic (x af : ℝ) (hx : 0 < x) (eaf : af = x ^ 2 - 3 * x / 2 + 5 / 8) :
    ((1 - x) ^ 2 + (1 / 2 - x) ^ 2) / 2 = af := by
  subst eaf
  ring

/-- The mean of the cubes of the scaled radii 1 − x and 1/2 − x, which during the cycle is the mean ball volume relative to a fresh ball, equals −x³ + 9x²/4 − 15x/8 + 9/16. -/
theorem two_ball_mean_volume_eq_cubic (x wf : ℝ) (hx : 0 < x) (ewf : wf = (-x ^ 3) + 9 * x ^ 2 / 4 - 15 * x / 8 + 9 / 16) :
    ((1 - x) ^ 3 + (1 / 2 - x) ^ 3) / 2 = wf := by
  subst ewf
  ring

end MeanAreaAndMeanVolumeOf
